import Mathlib

/-!
# Direct tunnelling at fixed equivalent oxide thickness: the figure of merit k√(mB)

Electrons tunnel elastically from a semiconductor to a metal gate through a uniform dielectric, modelled as a rectangular barrier with parabolic bands at zero temperature. The dielectric has relative permittivity kk, tunnelling mass mm, barrier height BB above the Fermi level and physical thickness tt. At normal incidence the decay constant is κ = √(2·mm·BB)/ħ and the WKB transmission is exp(−2κ·tt). At fixed equivalent oxide thickness, this exponent is proportional to the figure of merit kk·√(mm·BB).

The Fermi velocities of semiconductor and gate are va and vb, and ww = ħκ/mm. Matching the wave at both interfaces gives the transmission 4·va·vb/[(va + vb)² + Ds·sinh²(κ·tt)], with Ds = (ww² + va²)(ww² + vb²)/ww². For an opaque barrier this approaches the WKB value times 16·va·vb/Ds.

In the conductance integral, x denotes the decay constant √(κ² + p²) at transverse wave number p.
-/

open Real

namespace DirectTunnellingAtFixedEquivalentOxide

/-- At fixed tunnelling mass and barrier height, the derivative of the logarithm of the figure of merit kk·√(mm·BB) with respect to the permittivity kk is 1/kk. -/
theorem log_figure_of_merit_deriv_permittivity (kk mm BB : ℝ) (hkk : 0 < kk) (hmm : 0 < mm) (hBB : 0 < BB) :
    deriv (fun kk ↦ log (kk * √(mm * BB))) kk = 1 / kk := by
  have hder : HasDerivAt (fun kk ↦ log (kk * √(mm * BB))) _ kk :=
    ((hasDerivAt_id' _).mul_const (√(mm * BB))).log (by positivity)
  rw [hder.deriv]
  field_simp

/-- The sum (va + vb)² + (ww − va·vb/ww)² equals the coefficient Ds = (ww² + va²)(ww² + vb²)/ww² in the denominator of the matched transmission. -/
theorem transmission_denominator_coefficient_factorises (va vb ww Ds : ℝ) (hva : 0 < va) (hvb : 0 < vb) (hww : 0 < ww)
    (eDs : Ds = (ww ^ 2 + va ^ 2) * (ww ^ 2 + vb ^ 2) / ww ^ 2) :
    (va + vb) ^ 2 + (ww - va * vb / ww) ^ 2 = Ds := by
  subst eDs
  field_simp
  ring

/-- The prefactor 16·va·vb/Ds equals 4 times the product of two factors 2·v·ww/(ww² + v²), one with the semiconductor's Fermi velocity v = va and one with the gate's, v = vb. -/
theorem transmission_prefactor_splits_into_interface_factors (va vb ww Ds : ℝ) (hva : 0 < va) (hvb : 0 < vb) (hww : 0 < ww)
    (eDs : Ds = (ww ^ 2 + va ^ 2) * (ww ^ 2 + vb ^ 2) / ww ^ 2) :
    16 * va * vb / Ds = 4 * (2 * va * ww / (ww ^ 2 + va ^ 2)) * (2 * vb * ww / (ww ^ 2 + vb ^ 2)) := by
  subst eDs
  field_simp
  ring

/-- For positive decay constant x and thickness tt, the derivative of −(1 + 2·x·tt)·exp(−2·x·tt)/(4·tt²) with respect to x is x·exp(−2·x·tt), the integrand of the WKB conductance. -/
theorem wkb_conductance_integrand_antiderivative (x tt : ℝ) (hx : 0 < x) (htt : 0 < tt) :
    deriv (fun x ↦ (-(1 + 2 * x * tt)) * exp ((-2) * x * tt) / (4 * tt ^ 2)) x = x * exp ((-2) * x * tt) := by
  have hder : HasDerivAt (fun x ↦ (-(1 + 2 * x * tt)) * exp ((-2) * x * tt) / (4 * tt ^ 2)) _ x :=
    (((((hasDerivAt_id' _).const_mul 2).mul_const tt).const_add 1).fun_neg.fun_mul (((hasDerivAt_id' _).const_mul (-2)).mul_const tt).exp).div_const (4 * tt ^ 2)
  rw [hder.deriv]
  field_simp
  ring

end DirectTunnellingAtFixedEquivalentOxide
